import Mathlib

/-!
# Radial integrals of a hydrogen trial function joined on a sphere

The Schlosser–Marcus energy of hydrogen is evaluated for a trial function joined on a sphere of radius aa around the proton (lengths in bohr). Inside, the function is exp[−lam·(r − aa)]; outside, it is a real amplitude times exp[−bet·(r − aa)]. The radius aa and the exponents lam and bet are positive.

Ni and Mi are the integrals of r²·exp[−2·lam·(r − aa)] and r·exp[−2·lam·(r − aa)] over r from 0 to aa. No and Mo are the integrals of r²·exp[−2·bet·(r − aa)] and r·exp[−2·bet·(r − aa)] from aa to infinity. Thus Ni and No are norm integrals, and Mi and Mo are integrals of 1/r weighted by the squared function, all without the angular factor 4π and the squared outer amplitude. The closed forms of these integrals are taken as hypotheses.
-/

open Real

namespace RadialIntegralsOfAHydrogenTrial

/-- Inside the sphere, the closed forms satisfy 2·Mi = 2·lam·Ni + aa²: twice the 1/r integral equals the norm integral times twice the inner exponent, plus the squared joining radius. -/
theorem inner_inverse_radius_integral_from_norm (aa lam Mi Ni : ℝ) (haa : 0 < aa) (hlam : 0 < lam)
    (eMi : Mi = exp (2 * lam * aa) / (4 * lam ^ 2) - (aa / (2 * lam) + 1 / (4 * lam ^ 2)))
    (eNi : Ni = exp (2 * lam * aa) / (4 * lam ^ 3) - (aa ^ 2 / (2 * lam) + aa / (2 * lam ^ 2) + 1 / (4 * lam ^ 3))) :
    2 * Mi = 2 * lam * Ni + aa ^ 2 := by
  subst eNi eMi
  field_simp
  ring

/-- Outside the sphere, the closed forms satisfy 2·Mo = 2·bet·No − aa²: twice the 1/r integral equals the norm integral times twice the outer exponent, minus the squared joining radius. -/
theorem outer_inverse_radius_integral_from_norm (aa bet Mo No : ℝ) (haa : 0 < aa) (hbet : 0 < bet)
    (eMo : Mo = aa / (2 * bet) + 1 / (4 * bet ^ 2))
    (eNo : No = aa ^ 2 / (2 * bet) + aa / (2 * bet ^ 2) + 1 / (4 * bet ^ 3)) :
    2 * Mo = 2 * bet * No - aa ^ 2 := by
  subst eNo eMo
  field_simp
  ring

end RadialIntegralsOfAHydrogenTrial
